import Mathlib

/-!
# Spin accumulation and effective spin-mixing conductance in a β-W/CoFeB bilayer

A tungsten layer fills −dd < z < 0 and meets a CoFeB magnet at z = 0. It has conductivity ss, spin diffusion length ll and spin Hall angle th, and carries a uniform in-plane current density jj. Spin transport is diffusive. Along the spin Hall polarization, the spin accumulation (in volts) is taken as

V(z) = [V0 cosh((z + dd)/ll) + (2·ll·th·jj/ss) sinh(z/ll)]/cosh(dd/ll),

and the spin flux along z, multiplied by 2e/ħ, is J = −(ss/2) dV/dz + th·jj.

The interface conserves spin and has real spin-mixing conductance GG per area; the magnet absorbs all incoming transverse spin. GNs = (ss/(2·ll)) tanh(dd/ll) is the layer's spin conductance per area, Ts = GG/(GG + GNs) the interface transparency, Ges = Ts·GNs the effective mixing conductance, and Tinf = GG/(GG + ss/(2·ll)) the thick-layer transparency. The parameters dd, ll, ss, th, jj, V0 and GG are positive.
-/

open Real

namespace SpinAccumulationAndEffectiveSpinMixing

/-- The spin accumulation profile V(z) takes the value V0 at the interface z = 0. -/
theorem spin_accumulation_at_interface (dd ll ss th jj V0 : ℝ) (hdd : 0 < dd) (hll : 0 < ll) (hss : 0 < ss) (hth : 0 < th)
    (hjj : 0 < jj) (hV0 : 0 < V0) :
    (V0 * cosh ((0 + dd) / ll) + 2 * ll * th * jj / ss * sinh (0 / ll)) / cosh (dd / ll) = V0 := by
  simp only [Real.sinh_eq, Real.cosh_eq, Real.tanh_eq_sinh_div_cosh]
  field_simp
  ring

/-- At the outer surface z = −dd, the profile satisfies (ss/2) dV/dz = th·jj. The diffusive and spin Hall contributions to the spin flux J therefore cancel there. -/
theorem spin_flux_vanishes_at_outer_surface (dd ll ss th jj V0 : ℝ) (hdd : 0 < dd) (hll : 0 < ll) (hss : 0 < ss) (hth : 0 < th)
    (hjj : 0 < jj) (hV0 : 0 < V0) :
    ss / 2 * deriv (fun z ↦ (V0 * cosh ((z + dd) / ll) + 2 * ll * th * jj / ss * sinh (z / ll)) / cosh (dd / ll)) (-dd) = th * jj := by
  have hder : HasDerivAt (fun z ↦ (V0 * cosh ((z + dd) / ll) + 2 * ll * th * jj / ss * sinh (z / ll)) / cosh (dd / ll)) _ (-dd) :=
    (((((hasDerivAt_id' _).add_const dd).div_const ll).cosh.const_mul V0).fun_add (((hasDerivAt_id' _).div_const ll).sinh.const_mul (2 * ll * th * jj / ss))).div_const (cosh (dd / ll))
  rw [hder.deriv]
  simp only [Real.sinh_eq, Real.cosh_eq, Real.tanh_eq_sinh_div_cosh]
  field_simp
  ring

/-- The effective mixing conductance Ges at tungsten thickness dd, divided by its thick-layer value Tinf·ss/(2·ll), equals tanh(dd/ll)/[Tinf + (1 − Tinf) tanh(dd/ll)], provided this last denominator is nonzero. -/
theorem effective_mixing_conductance_relative_to_thick_layer (dd ll ss GG GNs Ts Ges Tinf : ℝ) (hdd : 0 < dd) (hll : 0 < ll) (hss : 0 < ss)
    (hGG : 0 < GG) (hne : Tinf + (1 - Tinf) * tanh (dd / ll) ≠ 0)
    (eGNs : GNs = ss / (2 * ll) * tanh (dd / ll)) (eTs : Ts = GG / (GG + GNs))
    (eGes : Ges = Ts * GNs) (eTinf : Tinf = GG / (GG + ss / (2 * ll))) :
    Ges / (Tinf * ss / (2 * ll)) = tanh (dd / ll) / (Tinf + (1 - Tinf) * tanh (dd / ll)) := by
  subst eTinf eGes eTs eGNs
  field_simp
  ring

end SpinAccumulationAndEffectiveSpinMixing
